import Mathlib

/-!
# Charge transfer between an atom and a metal surface with image attraction

An atom at a fixed distance d from the image plane of a metal gains N electrons. Its own energy, relative to the neutral atom, is taken as the parabola −(ia + aa)/2 · N + (ia − aa)/2 · N², where ia is the ionisation energy and aa the electron affinity. The metal supplies electrons at the cost of its work function Φ and acts on the ion, a point charge, as a perfect conductor. The total energy is then −D·N + (hs − ws)·N², with D = (ia + aa)/2 − Φ and hs = (ia − aa)/2. The image coefficient ws = e²/(16πε₀d) is the energy gained by image attraction divided by N². For ws < hs the minimum lies at N = D/(2(hs − ws)) and has the energy −D²/(4(hs − ws)).
-/

open Real

namespace ChargeTransferBetweenAnAtomAnd

/-- At N = 1, one electron gained, the atomic parabola gives minus the electron affinity. -/
theorem atomic_energy_of_anion_eq_neg_affinity (ia aa : ℝ) (hia : 0 < ia) (haa : 0 < aa) :
    (-(ia + aa)) / 2 * 1 + (ia - aa) / 2 * 1 ^ 2 = -aa := by
  ring

/-- At N = −1, one electron lost, the atomic parabola gives the ionisation energy. -/
theorem atomic_energy_of_cation_eq_ionisation_energy (ia aa : ℝ) (hia : 0 < ia) (haa : 0 < aa) :
    (-(ia + aa)) / 2 * (-1) + (ia - aa) / 2 * (-1) ^ 2 = ia := by
  ring

/-- The derivative of the minimum energy with respect to the image coefficient ws, at ws = 0, is minus the square of D/(2hs), the number of electrons gained without image attraction. -/
theorem deriv_minimum_energy_at_zero_image_coefficient (D hs : ℝ) (hD : 0 < D) (hhs : 0 < hs) (hne : 4 * (hs - 0) ≠ 0) :
    deriv (fun ws ↦ (-D ^ 2) / (4 * (hs - ws))) 0 = -(D / (2 * hs)) ^ 2 := by
  have hder : HasDerivAt (fun ws ↦ (-D ^ 2) / (4 * (hs - ws))) _ 0 :=
    (hasDerivAt_const _ (-D ^ 2)).fun_div (((hasDerivAt_id' _).const_sub hs).const_mul 4) (by positivity)
  rw [hder.deriv]
  ring

/-- The derivative of the number of electrons gained at the minimum with respect to the image coefficient ws, at ws = 0, is D/(2hs²). -/
theorem deriv_electrons_gained_at_zero_image_coefficient (D hs : ℝ) (hD : 0 < D) (hhs : 0 < hs) (hne : 2 * (hs - 0) ≠ 0) :
    deriv (fun ws ↦ D / (2 * (hs - ws))) 0 = D / (2 * hs ^ 2) := by
  have hder : HasDerivAt (fun ws ↦ D / (2 * (hs - ws))) _ 0 :=
    (hasDerivAt_const _ D).fun_div (((hasDerivAt_id' _).const_sub hs).const_mul 2) (by positivity)
  rw [hder.deriv]
  ring

end ChargeTransferBetweenAnAtomAnd
